import Mathlib

/-!
# Cancelling cubic hardening by bias in a symmetric double gap

A grounded plate moves without tilting between two fixed electrodes, both at potential Vs, with area As, rest gap gs, permittivity es and uniform fields. At displacement x from the midplane, the suspension pulls back with ks·x + k3s·x³. Dimensionless variables are the displacement u = x/gs, hardening kp = k3s·gs²/ks and squared bias lm = 2·es·As·Vs²/(ks·gs³). The net cubic stiffness vanishes at lm = kp/2. Off-centre equilibria satisfy Λ(s) = lm, where s = u² and Λ(s) = (1 + kp·s)(1 − s)². The potential energy, in units of ks·gs², is w(u) = u²/2 + kp·u⁴/4 − lm·u²/[2(1 − u²)]. For undamped oscillation with dimensionless amplitude aa, write u = aa·sin θ, b = aa² and z = sin²θ. Then G = (dθ/dτ)², where τ is time multiplied by √(ks/mass).
-/

open Real

namespace CancellingCubicHardeningByBiasIn

/-- For x > 0 and x ≠ gs, the opposing Maxwell stress forces on the two faces of the plate combine to 2·es·As·Vs²·gs·x/(gs² − x²)². -/
theorem resultant_of_maxwell_stress_forces (x gs es As Vs : ℝ) (hx : 0 < x) (hgs : 0 < gs) (hes : 0 < es) (hAs : 0 < As)
    (hVs : 0 < Vs) (hne : (gs - x) ^ 2 ≠ 0) (hne1 : (gs ^ 2 - x ^ 2) ^ 2 ≠ 0) :
    es * As * Vs ^ 2 / 2 * (1 / (gs - x) ^ 2 - 1 / (gs + x) ^ 2) = 2 * es * As * Vs ^ 2 * gs * x / (gs ^ 2 - x ^ 2) ^ 2 := by
  grind

/-- At x = gs·u, with u > 0 and u ≠ 1, the net restoring force (elastic minus electrostatic) divided by ks·gs equals u + kp·u³ − lm·u/(1 − u²)², with kp and lm written out in the physical parameters. -/
theorem dimensionless_net_restoring_force (gs es As Vs ks k3s u : ℝ) (hgs : 0 < gs) (hes : 0 < es) (hAs : 0 < As) (hVs : 0 < Vs)
    (hks : 0 < ks) (hk3s : 0 < k3s) (hu : 0 < u) (hne : (gs ^ 2 - (gs * u) ^ 2) ^ 2 ≠ 0)
    (hne1 : (1 - u ^ 2) ^ 2 ≠ 0) :
    (ks * (gs * u) + k3s * (gs * u) ^ 3 - 2 * es * As * Vs ^ 2 * gs * (gs * u) / (gs ^ 2 - (gs * u) ^ 2) ^ 2) / (ks * gs) = u + k3s * gs ^ 2 / ks * u ^ 3 - 2 * es * As * Vs ^ 2 / (ks * gs ^ 3) * u / (1 - u ^ 2) ^ 2 := by
  field_simp

/-- The derivative of the net restoring force with respect to x at x = 0 is ks − 2·es·As·Vs²/gs³. -/
theorem net_linear_stiffness_at_centre (gs es As Vs ks k3s : ℝ) (hgs : 0 < gs) (hes : 0 < es) (hAs : 0 < As) (hVs : 0 < Vs)
    (hks : 0 < ks) (hk3s : 0 < k3s) (hne : (gs - 0) ^ 2 ≠ 0) (hne1 : (gs + 0) ^ 2 ≠ 0) :
    deriv (fun x ↦ ks * x + k3s * x ^ 3 - es * As * Vs ^ 2 / 2 * (1 / (gs - x) ^ 2 - 1 / (gs + x) ^ 2)) 0 = ks - 2 * es * As * Vs ^ 2 / gs ^ 3 := by
  have hder : HasDerivAt (fun x ↦ ks * x + k3s * x ^ 3 - es * As * Vs ^ 2 / 2 * (1 / (gs - x) ^ 2 - 1 / (gs + x) ^ 2)) _ 0 :=
    (((hasDerivAt_id' _).const_mul ks).fun_add (((hasDerivAt_id' _).fun_pow 3).const_mul k3s)).fun_sub ((((hasDerivAt_const _ 1).fun_div (((hasDerivAt_id' _).const_sub gs).fun_pow 2) (by positivity)).fun_sub ((hasDerivAt_const _ 1).fun_div (((hasDerivAt_id' _).const_add gs).fun_pow 2) (by positivity))).const_mul (es * As * Vs ^ 2 / 2))
  rw [hder.deriv]
  grind

/-- For u > 0 and u ≠ 1, the dimensionless net restoring force factors as u·[Λ(u²) − lm]/(1 − u²)². -/
theorem restoring_force_factorization (kp u lm : ℝ) (hkp : 0 < kp) (hu : 0 < u) (hlm : 0 < lm) (hne : (1 - u ^ 2) ^ 2 ≠ 0) :
    u + kp * u ^ 3 - lm * u / (1 - u ^ 2) ^ 2 = u * ((1 + kp * u ^ 2) * (1 - u ^ 2) ^ 2 - lm) / (1 - u ^ 2) ^ 2 := by
  grind

/-- For s > 0, the derivative with respect to s of Λ(s), the squared bias for an off-centre equilibrium, is (1 − s)(kp − 2 − 3·kp·s). -/
theorem derivative_of_equilibrium_squared_bias (kp s : ℝ) (hkp : 0 < kp) (hs : 0 < s) :
    deriv (fun s ↦ (1 + kp * s) * (1 - s) ^ 2) s = (1 - s) * (kp - 2 - 3 * kp * s) := by
  have hder : HasDerivAt (fun s ↦ (1 + kp * s) * (1 - s) ^ 2) _ s :=
    (((hasDerivAt_id' _).const_mul kp).const_add 1).fun_mul (((hasDerivAt_id' _).const_sub 1).fun_pow 2)
  rw [hder.deriv]
  ring

/-- At its stationary point s = (kp − 2)/(3·kp), the function Λ takes the value 4(kp + 1)³/(27·kp²). -/
theorem equilibrium_squared_bias_at_stationary_point (kp : ℝ) (hkp : 0 < kp) :
    (1 + kp * ((kp - 2) / (3 * kp))) * (1 - (kp - 2) / (3 * kp)) ^ 2 = 4 * (kp + 1) ^ 3 / (27 * kp ^ 2) := by
  field_simp
  ring

/-- The squared bias kp/2 that cancels the cubic stiffness, divided by the stationary value 4(kp + 1)³/(27·kp²) of Λ, equals [3·kp/(2·kp + 2)]³. -/
theorem ratio_of_cancelling_to_stationary_squared_bias (kp : ℝ) (hkp : 0 < kp) :
    kp / 2 / (4 * (kp + 1) ^ 3 / (27 * kp ^ 2)) = (3 * kp / (2 * kp + 2)) ^ 3 := by
  field_simp
  ring

/-- With the total capacitance C(x) = es·As/(gs − x) + es·As/(gs + x), the derivative of Vs²·C(x)/2 with respect to x at fixed Vs equals the electrostatic force 2·es·As·Vs²·gs·x/(gs² − x²)², for x > 0 and x ≠ gs. -/
theorem electrostatic_force_from_capacitance (x gs es As Vs : ℝ) (hx : 0 < x) (hgs : 0 < gs) (hes : 0 < es) (hAs : 0 < As)
    (hVs : 0 < Vs) (hne : gs - x ≠ 0) (hne1 : (gs ^ 2 - x ^ 2) ^ 2 ≠ 0) :
    deriv (fun x ↦ Vs ^ 2 / 2 * (es * As / (gs - x) + es * As / (gs + x))) x = 2 * es * As * Vs ^ 2 * gs * x / (gs ^ 2 - x ^ 2) ^ 2 := by
  have hder : HasDerivAt (fun x ↦ Vs ^ 2 / 2 * (es * As / (gs - x) + es * As / (gs + x))) _ x :=
    (((hasDerivAt_const _ (es * As)).fun_div ((hasDerivAt_id' _).const_sub gs) hne).fun_add ((hasDerivAt_const _ (es * As)).fun_div ((hasDerivAt_id' _).const_add gs) (by positivity))).const_mul (Vs ^ 2 / 2)
  rw [hder.deriv]
  grind

/-- For positive aa and u, both different from 1, twice the potential difference w(aa) − w(u) between the turning point and the position u factors as (aa² − u²)·{1 + kp·(aa² + u²)/2 − lm/[(1 − aa²)(1 − u²)]}. -/
theorem potential_difference_factorization (kp u aa lm : ℝ) (hkp : 0 < kp) (hu : 0 < u) (haa : 0 < aa) (hlm : 0 < lm)
    (hne : 2 * (1 - aa ^ 2) ≠ 0) (hne1 : 2 * (1 - u ^ 2) ≠ 0)
    (hne2 : (1 - aa ^ 2) * (1 - u ^ 2) ≠ 0) :
    2 * (aa ^ 2 / 2 + kp * aa ^ 4 / 4 - lm * aa ^ 2 / (2 * (1 - aa ^ 2)) - (u ^ 2 / 2 + kp * u ^ 4 / 4 - lm * u ^ 2 / (2 * (1 - u ^ 2)))) = (aa ^ 2 - u ^ 2) * (1 + kp * (aa ^ 2 + u ^ 2) / 2 - lm / ((1 - aa ^ 2) * (1 - u ^ 2))) := by
  grind

/-- At fixed z > 0, the derivative of G = 1 + kp·b·(1 + z)/2 − lm/[(1 − b)(1 − b·z)] with respect to the squared amplitude b at b = 0 is (kp/2 − lm)(1 + z). -/
theorem squared_phase_rate_slope_at_zero_amplitude (kp z lm : ℝ) (hkp : 0 < kp) (hz : 0 < z) (hlm : 0 < lm)
    (hne : (1 - 0) * (1 - 0 * z) ≠ 0) :
    deriv (fun b ↦ 1 + kp * b * (1 + z) / 2 - lm / ((1 - b) * (1 - b * z))) 0 = (kp / 2 - lm) * (1 + z) := by
  have hder : HasDerivAt (fun b ↦ 1 + kp * b * (1 + z) / 2 - lm / ((1 - b) * (1 - b * z))) _ 0 :=
    (((((hasDerivAt_id' _).const_mul kp).mul_const (1 + z)).div_const 2).const_add 1).fun_sub ((hasDerivAt_const _ lm).fun_div (((hasDerivAt_id' _).const_sub 1).fun_mul (((hasDerivAt_id' _).mul_const z).const_sub 1)) (by positivity))
  rw [hder.deriv]
  ring

/-- For u > 0 and u ≠ 1, the potential w(u) is exactly the sum of the quadratic term (1 − lm)·u²/2, the quartic term (kp − 2·lm)·u⁴/4 and the remainder −lm·u⁶/[2(1 − u²)]. -/
theorem potential_as_quadratic_quartic_and_remainder (kp u lm : ℝ) (hkp : 0 < kp) (hu : 0 < u) (hlm : 0 < lm) (hne : 2 * (1 - u ^ 2) ≠ 0) :
    u ^ 2 / 2 + kp * u ^ 4 / 4 - lm * u ^ 2 / (2 * (1 - u ^ 2)) = (1 - lm) * u ^ 2 / 2 + (kp - 2 * lm) * u ^ 4 / 4 - lm * u ^ 6 / (2 * (1 - u ^ 2)) := by
  grind

/-- For kp ≠ 2, the expression 15·lm/[16(1 − lm)] at lm = kp/2 simplifies to 15·kp/[16(2 − kp)]. For kp < 2, this expression is the coefficient of aa⁴ in the relative change of the period at the cancelling bias. -/
theorem quartic_period_coefficient_simplification (kp : ℝ) (hkp : 0 < kp) (hne : 16 * (1 - kp / 2) ≠ 0) (hne1 : 16 * (2 - kp) ≠ 0) :
    15 * (kp / 2) / (16 * (1 - kp / 2)) = 15 * kp / (16 * (2 - kp)) := by
  field_simp

end CancellingCubicHardeningByBiasIn
